import Mathlib

/-!
# Film thinning and etch depth in atomic layer etching of SiO₂

In one cycle of directional atomic layer etching, a uniform fluorocarbon film of thickness h0 is deposited on flat SiO₂, and ions then thin it. The time t counts from the start of the ion step. The film thickness falls at the constant net speed w, so it is h0 − w·t until the film is gone. Under a film of thickness h, the oxide surface recedes at the rate k0·exp(−h/lam). Here k0 is the limit of this rate for a vanishingly thin film, and lam is the film thickness over which the rate falls by a factor e. Bare oxide does not etch. If the ion step removes the whole film, the oxide depth etched per cycle is (k0·lam/w)·(1 − exp(−h0/lam)).
-/

open Real

namespace FilmThinningAndEtchDepthIn

/-- The time derivative of the film thickness h0 − w·t is −w. -/
theorem deriv_film_thickness_wrt_time (h0 w t : ℝ) (hh0 : 0 < h0) (hw : 0 < w) (ht : 0 < t) :
    deriv (fun t ↦ h0 - w * t) t = -w := by
  have hder : HasDerivAt (fun t ↦ h0 - w * t) _ t :=
    ((hasDerivAt_id' _).const_mul w).const_sub h0
  rw [hder.deriv]
  ring

/-- The derivative of the etch depth per cycle with respect to the deposited film thickness h0 is (k0/w)·exp(−h0/lam). This is the oxide etch rate under a film of thickness h0, divided by the thinning speed. -/
theorem deriv_etch_depth_wrt_deposited_thickness (h0 lam k0 w : ℝ) (hh0 : 0 < h0) (hlam : 0 < lam) (hk0 : 0 < k0) (hw : 0 < w) :
    deriv (fun h0 ↦ k0 * lam / w * (1 - exp ((-h0) / lam))) h0 = k0 / w * exp ((-h0) / lam) := by
  have hder : HasDerivAt (fun h0 ↦ k0 * lam / w * (1 - exp ((-h0) / lam))) _ h0 :=
    (((hasDerivAt_id' _).fun_neg.div_const lam).exp.const_sub 1).const_mul (k0 * lam / w)
  rw [hder.deriv]
  field_simp

end FilmThinningAndEtchDepthIn
